import Mathlib

/-!
# Oxide traps: occupancy relaxation and the Lorentzian over depth

An electron trap in a gate oxide is either empty or filled. An empty trap captures an electron at the constant rate 1/tc, and a filled trap emits it at the constant rate 1/te. The trap is filled at time zero; Pc is the probability that it is filled at time t, and pm is the mean occupancy.

For traps at different depths, x is the distance from the channel interface into the oxide. Tunnelling is assumed to set the relaxation time τ = ts·exp(x/la), where ts is the relaxation time at the interface and la is the attenuation length of the tunnelling rate. At frequency f, a trap's noise spectrum contains the Lorentzian factor τ/(1 + (2πfτ)²).
-/

open Real

namespace OxideTrapsOccupancyRelaxationAndThe

/-- The filled probability pm + (1 − pm)·exp(−t·(1/tc + 1/te)), with pm = te/(tc + te), satisfies the capture and emission rate equation: its time derivative is (1 − Pc)/tc − Pc/te. -/
theorem filled_probability_satisfies_rate_equation (t tc te pm Pc : ℝ) (ht : 0 < t) (htc : 0 < tc) (hte : 0 < te)
    (epm : pm = te / (tc + te)) (ePc : Pc = pm + (1 - pm) * exp ((-t) * (1 / tc + 1 / te))) :
    deriv (fun t ↦ te / (tc + te) + (1 - te / (tc + te)) * exp ((-t) * (1 / tc + 1 / te))) t = (1 - Pc) / tc - Pc / te := by
  subst ePc epm
  have hder : HasDerivAt (fun t ↦ te / (tc + te) + (1 - te / (tc + te)) * exp ((-t) * (1 / tc + 1 / te))) _ t :=
    (((hasDerivAt_id' _).fun_neg.mul_const (1 / tc + 1 / te)).exp.const_mul (1 - te / (tc + te))).const_add (te / (tc + te))
  rw [hder.deriv]
  field_simp
  ring

/-- The derivative of la/(2πf)·arctan(2πfτ) with respect to the depth x is the Lorentzian factor τ/(1 + (2πfτ)²), where τ = ts·exp(x/la). -/
theorem depth_derivative_of_arctan_eq_lorentzian (f la ts x : ℝ) (hf : 0 < f) (hla : 0 < la) (hts : 0 < ts) (hx : 0 < x) :
    deriv (fun x ↦ la / (2 * π * f) * arctan (2 * π * f * ts * exp (x / la))) x = ts * exp (x / la) / (1 + (2 * π * f * ts * exp (x / la)) ^ 2) := by
  have hder : HasDerivAt (fun x ↦ la / (2 * π * f) * arctan (2 * π * f * ts * exp (x / la))) _ x :=
    (((hasDerivAt_id' _).div_const la).exp.const_mul (2 * π * f * ts)).arctan.const_mul (la / (2 * π * f))
  rw [hder.deriv]
  field_simp

end OxideTrapsOccupancyRelaxationAndThe
